import Mathlib

/-!
# Voigt averages of the elastic constants of an isotropic solid

An isotropic model of a crystal such as sapphire takes its sound speeds from the density and from the Voigt averages of the elastic constants. The averaged bulk and shear moduli are taken as given:

K = (2C₁₁ + C₃₃ + 2C₁₂ + 4C₁₃)/9,
μ = (2C₁₁ + C₃₃ − C₁₂ − 2C₁₃ + 6C₄₄ + 3C₆₆)/15,

with C₆₆ = (C₁₁ − C₁₂)/2. The two theorems evaluate these expressions for a solid that is already isotropic. The symbol la is its first Lamé constant and sh is its shear modulus, both assumed positive. Its elastic constants are inserted as C₁₁ = C₃₃ = la + 2·sh, C₁₂ = C₁₃ = la and C₄₄ = C₆₆ = sh.
-/

open Real

namespace VoigtAveragesOfTheElasticConstants

/-- With the elastic constants of an isotropic solid, the Voigt average of the bulk modulus equals the first Lamé constant plus two thirds of the shear modulus. -/
theorem voigt_bulk_modulus_of_isotropic_solid (la sh : ℝ) (hla : 0 < la) (hsh : 0 < sh) :
    (2 * (la + 2 * sh) + (la + 2 * sh) + 2 * la + 4 * la) / 9 = la + 2 * sh / 3 := by
  ring

/-- With the elastic constants of an isotropic solid, the Voigt average of the shear modulus equals the solid's own shear modulus. -/
theorem voigt_shear_modulus_of_isotropic_solid (la sh : ℝ) (hla : 0 < la) (hsh : 0 < sh) :
    (2 * (la + 2 * sh) + (la + 2 * sh) - la - 2 * la + 6 * sh + 3 * sh) / 15 = sh := by
  ring

end VoigtAveragesOfTheElasticConstants
